import Mathlib

/-!
# DEER: echo phase of a pumped spin pair and thermal population of the pumped spin

Four-pulse DEER probes an immobile pair of electron spins 1/2, observer A and pumped B. Pulses are instantaneous and act on one spin each; exchange, relaxation and flip-flop terms are neglected. In the rotating frames, Om is A's angular frequency offset and Dd the coefficient of the dipolar term S_Az S_Bz in H/ħ. The observer sequence is π/2, delay tau1, π, delay tau1 + tau2, π, delay tau2, echo. Each π pulse reverses A's accumulated phase. The pump inverts B, whose initial quantum number is m = ±1/2, a time t ≤ tau2 after the first echo. A precesses at Om + Dd·m before this inversion and at Om − Dd·m afterwards.

Initially B is in thermal equilibrium at temperature T with Zeeman energy hνm, where ν is its resonance frequency; the Boltzmann factor omits the dipolar energy. We write b = hν/(k_B T).
-/

open Real

namespace DeerEchoPhaseOfAPumped

/-- The phases that the observer spin accumulates before and after the pump pulse, with the signs set by the π pulses, add up to −2·m·Dd·t. This sum does not depend on the offset Om or on the delays tau1 and tau2. -/
theorem echo_phase_of_pumped_pair (Om Dd m t tau1 tau2 : ℝ) (ht : 0 < t) (htau1 : 0 < tau1) (htau2 : 0 < tau2) :
    (Om + Dd * m) * (tau1 - (tau1 + t)) + (Om - Dd * m) * ((-(tau2 - t)) + tau2) = (-2) * m * Dd * t := by
  ring

/-- The normalised Boltzmann weight of the pumped spin's lower Zeeman state, m = −1/2, equals (1 + p)/2, where p = tanh(b/2) is the polarisation. -/
theorem lower_zeeman_population_eq_half_one_add_tanh (b : ℝ) (hb : 0 < b) :
    exp (b / 2) / (exp (b / 2) + exp ((-b) / 2)) = (1 + tanh (b / 2)) / 2 := by
  simp only [Real.sinh_eq, Real.cosh_eq, Real.tanh_eq_sinh_div_cosh]
  field_simp
  ring

end DeerEchoPhaseOfAPumped
